import Mathlib

/-!
# Two coupled orders in an alloy: Landau energies and phase coexistence

An alloy has magnetisation p and B2 order q. With u = p² and v = q², its Landau energy per atom is r1·u + r2·v + b1·u² + b2·v² + cc·u·v. It is stationary at uS, vS, with value GPQ; D4 = 4·b1·b2 − cc².

Measured from the crossing of the ordering lines, y is the second element's atomic fraction and t the temperature: r1 = a1·(t + s1·y), r2 = a2·(t − s2·y). The disordered background adds k·y²/2. The exchange chemical potential m is measured from the background slope at the crossing; ystar is the stationary y at fixed m.

Be1, Be2 and Ce replace b1, b2 and cc at fixed m. For coexistence of the p-only and q-only phases, X1 and X2 denote positive Be1 and Be2, ts = −t, hS = m/k, −rhoS·√X1 and −rhoS·√X2 are the quadratic coefficients, and den is a shared denominator.
-/

open Real

namespace TwoCoupledOrdersInAnAlloy

/-- At the stationary point uS, vS, the Landau energy equals half of its part linear in u and v. -/
theorem stationary_energy_eq_half_quadratic_part (r1 r2 cc b1 b2 D4 uS vS GPQ : ℝ) (hb1 : 0 < b1) (hb2 : 0 < b2) (hne : D4 ≠ 0)
    (eD4 : D4 = 4 * b1 * b2 - cc ^ 2) (euS : uS = (cc * r2 - 2 * b2 * r1) / D4)
    (evS : vS = (cc * r1 - 2 * b1 * r2) / D4)
    (eGPQ : GPQ = r1 * uS + r2 * vS + b1 * uS ^ 2 + b2 * vS ^ 2 + cc * uS * vS) :
    GPQ = (r1 * uS + r2 * vS) / 2 := by
  subst eGPQ evS euS eD4
  grind

/-- The energy at the stationary point uS, vS, measured from the p-only energy −r1²/(4·b1), equals −(2·b1·r2 − cc·r1)²/(4·b1·D4). -/
theorem stationary_energy_relative_to_p_only_energy (r1 r2 cc b1 b2 D4 uS vS GPQ : ℝ) (hb1 : 0 < b1) (hb2 : 0 < b2) (hne : D4 ≠ 0)
    (hne1 : 4 * b1 * D4 ≠ 0) (eD4 : D4 = 4 * b1 * b2 - cc ^ 2)
    (euS : uS = (cc * r2 - 2 * b2 * r1) / D4) (evS : vS = (cc * r1 - 2 * b1 * r2) / D4)
    (eGPQ : GPQ = r1 * uS + r2 * vS + b1 * uS ^ 2 + b2 * vS ^ 2 + cc * uS * vS) :
    GPQ + r1 ^ 2 / (4 * b1) = (-(2 * b1 * r2 - cc * r1) ^ 2) / (4 * b1 * D4) := by
  subst eGPQ evS euS eD4
  grind

/-- At fixed chemical potential, temperature and order parameters, the derivative with respect to composition y of the free energy minus m·y is zero at ystar. -/
theorem deriv_energy_at_fixed_chemical_potential_eq_zero (cc b1 b2 u v m t a1 a2 s1 s2 k ystar : ℝ) (hb1 : 0 < b1) (hb2 : 0 < b2) (hu : 0 < u)
    (hv : 0 < v) (ha1 : 0 < a1) (ha2 : 0 < a2) (hs1 : 0 < s1) (hs2 : 0 < s2) (hk : 0 < k)
    (eystar : ystar = (m - a1 * s1 * u + a2 * s2 * v) / k) :
    deriv (fun y ↦ k * y ^ 2 / 2 + a1 * (t + s1 * y) * u + a2 * (t - s2 * y) * v + b1 * u ^ 2 + b2 * v ^ 2 + cc * u * v - m * y) ystar = 0 := by
  subst eystar
  have hder : HasDerivAt (fun y ↦ k * y ^ 2 / 2 + a1 * (t + s1 * y) * u + a2 * (t - s2 * y) * v + b1 * u ^ 2 + b2 * v ^ 2 + cc * u * v - m * y) _ ((m - a1 * s1 * u + a2 * s2 * v) / k) :=
    (((((((((hasDerivAt_id' _).fun_pow 2).const_mul k).div_const 2).fun_add (((((hasDerivAt_id' _).const_mul s1).const_add t).const_mul a1).mul_const u)).fun_add (((((hasDerivAt_id' _).const_mul s2).const_sub t).const_mul a2).mul_const v)).add_const (b1 * u ^ 2)).add_const (b2 * v ^ 2)).add_const (cc * u * v)).fun_sub ((hasDerivAt_id' _).const_mul m)
  rw [hder.deriv]
  grind

/-- At the composition ystar, the free energy minus m·y equals −m²/(2·k) plus a Landau energy in u and v with quartic coefficients Be1, Be2 and Ce. In its quadratic coefficients, m/k takes the place of the composition y. -/
theorem landau_energy_at_fixed_chemical_potential (cc b1 b2 u v m t a1 a2 s1 s2 k Be1 Be2 Ce ystar : ℝ) (hb1 : 0 < b1) (hb2 : 0 < b2)
    (hu : 0 < u) (hv : 0 < v) (ha1 : 0 < a1) (ha2 : 0 < a2) (hs1 : 0 < s1) (hs2 : 0 < s2)
    (hk : 0 < k) (eBe1 : Be1 = b1 - (a1 * s1) ^ 2 / (2 * k))
    (eBe2 : Be2 = b2 - (a2 * s2) ^ 2 / (2 * k)) (eCe : Ce = cc + a1 * s1 * a2 * s2 / k)
    (eystar : ystar = (m - a1 * s1 * u + a2 * s2 * v) / k) :
    k * ystar ^ 2 / 2 + a1 * (t + s1 * ystar) * u + a2 * (t - s2 * ystar) * v + b1 * u ^ 2 + b2 * v ^ 2 + cc * u * v - m * ystar = (-m ^ 2) / (2 * k) + a1 * (t + s1 * m / k) * u + a2 * (t - s2 * m / k) * v + Be1 * u ^ 2 + Be2 * v ^ 2 + Ce * u * v := by
  subst eystar eCe eBe2 eBe1
  field_simp
  ring

/-- The given formulas for hS and rhoS satisfy the coexistence condition on the magnetic quadratic coefficient: a1·(−ts + s1·hS) = −rhoS·√X1. -/
theorem coexistence_solution_satisfies_magnetic_condition (a1 a2 s1 s2 X1 X2 ts den hS rhoS : ℝ) (ha1 : 0 < a1) (ha2 : 0 < a2) (hs1 : 0 < s1)
    (hs2 : 0 < s2) (hX1 : 0 < X1) (hX2 : 0 < X2) (hts : 0 < ts)
    (eden : den = a1 * s1 * √X2 + a2 * s2 * √X1)
    (ehS : hS = ts * (a1 * √X2 - a2 * √X1) / den)
    (erhoS : rhoS = a1 * a2 * (s1 + s2) * ts / den) :
    a1 * ((-ts) + s1 * hS) = (-rhoS) * √X1 := by
  subst erhoS ehS eden
  field_simp
  ring

/-- The same formulas for hS and rhoS satisfy the coexistence condition on the quadratic coefficient of the B2 order: a2·(−ts − s2·hS) = −rhoS·√X2. -/
theorem coexistence_solution_satisfies_b2_order_condition (a1 a2 s1 s2 X1 X2 ts den hS rhoS : ℝ) (ha1 : 0 < a1) (ha2 : 0 < a2) (hs1 : 0 < s1)
    (hs2 : 0 < s2) (hX1 : 0 < X1) (hX2 : 0 < X2) (hts : 0 < ts)
    (eden : den = a1 * s1 * √X2 + a2 * s2 * √X1)
    (ehS : hS = ts * (a1 * √X2 - a2 * √X1) / den)
    (erhoS : rhoS = a1 * a2 * (s1 + s2) * ts / den) :
    a2 * ((-ts) - s2 * hS) = (-rhoS) * √X2 := by
  subst erhoS ehS eden
  field_simp
  ring

end TwoCoupledOrdersInAnAlloy
